import Mathlib

/-!
# Efficiency of a Laser Power Converter with Series Resistance

A photovoltaic converter of series-connected junctions is illuminated by a laser at X times a reference irradiance P₁. All junctions have the same photocurrent density, proportional to X, and follow the diode law without its −1 term. There is no shunt current.

f is the fraction of the photocurrent that reaches the load, and a is the photocurrent density of each junction at X = 1. v is the thermal voltage kT/q times the sum of the junctions' ideality factors. b is the geometric mean of their saturation current densities, weighted by ideality factor. s is the series resistance multiplied by the illuminated area, and D = v/(b·s). The efficiency is a/P₁ times the product of f and the terminal voltage.
-/

open Real

namespace EfficiencyOfALaserPowerConverter

/-- At the concentration X = v/(f·a·s), where the ohmic drop equals v, the product of f and the terminal voltage is v·f·(ln[v(1 − f)/(b·s·f)] − 1). -/
theorem current_fraction_mul_voltage_of_ohmic_drop_eq (f a b s v : ℝ) (hf : 0 < f) (ha : 0 < a) (hb : 0 < b) (hs : 0 < s) (hv : 0 < v) :
    f * (v * log (v / (f * a * s) * a * (1 - f) / b) - f * (v / (f * a * s)) * a * s) = v * f * (log (v * (1 - f) / (b * s * f)) - 1) := by
  field_simp

/-- The scaled efficiency f·(ln[D(1 − f)/f] − 1), which is the efficiency at X = v/(f·a·s) divided by a·v/P₁, has the derivative ln[D(1 − f)/f] − 1 − 1/(1 − f) with respect to f. -/
theorem deriv_scaled_efficiency_wrt_current_fraction (f D : ℝ) (hf : 0 < f) (hD : 0 < D) (hne : 1 - f ≠ 0) :
    deriv (fun f ↦ f * (log (D * (1 - f) / f) - 1)) f = log (D * (1 - f) / f) - 1 - 1 / (1 - f) := by
  have hder : HasDerivAt (fun f ↦ f * (log (D * (1 - f) / f) - 1)) _ f :=
    (hasDerivAt_id' _).fun_mul ((((((hasDerivAt_id' _).const_sub 1).const_mul D).fun_div (hasDerivAt_id' _) (by positivity)).log (by positivity)).sub_const 1)
  rw [hder.deriv]
  field_simp
  ring

end EfficiencyOfALaserPowerConverter
